import Mathlib

/-!
# Edge deflection and energy release rate of a die peeled from a rigidly held film

A die, a linearly elastic plate of thickness h, is lifted at one edge from a flat, rigidly held adhesive film. The released part, of length a from the straight peel front to the edge, is built in at the front (zero deflection and slope). Slopes are small, transverse shear and weight are neglected, and the strain along the front is zero. Ep = E/(1 − ν²) is the plane-strain modulus, with Young's modulus E and Poisson's ratio ν, and D = Ep·h³/12 is the bending stiffness. Stiffness, forces, moments and energies are per unit width.

An upward edge force P gives the deflection w(x) = (P/D)(a·x²/2 − x³/6) at distance x from the front. A pure edge moment M, applied instead, stores the energy M²a/(2D) and rotates the edge by θ = M·a/D. These expressions are taken as given.
-/

open Real

namespace EdgeDeflectionAndEnergyReleaseRate

/-- Under an edge force P, the deflection w(x) = (P/D)(a·x²/2 − x³/6) takes the value P·a³/(3D) at the lifted edge x = a. -/
theorem edge_deflection_under_edge_force (a h Ep P D : ℝ) (ha : 0 < a) (hh : 0 < h) (hEp : 0 < Ep) (hP : 0 < P)
    (eD : D = Ep * h ^ 3 / 12) :
    P * (a * a ^ 2 / 2 - a ^ 3 / 6) / (Ep * h ^ 3 / 12) = P * a ^ 3 / (3 * D) := by
  subst eD
  ring

/-- Under a pure edge moment M, the energy release rate, the negative derivative of the potential energy M²a/(2D) − M·(M·a/D) with respect to the released length a at fixed M, equals M²/(2D). -/
theorem energy_release_rate_under_edge_moment (a h Ep M D : ℝ) (ha : 0 < a) (hh : 0 < h) (hEp : 0 < Ep) (hM : 0 < M)
    (eD : D = Ep * h ^ 3 / 12) :
    -deriv (fun a ↦ M ^ 2 * a / (2 * (Ep * h ^ 3 / 12)) - M * M * a / (Ep * h ^ 3 / 12)) a = M ^ 2 / (2 * D) := by
  subst eD
  have hder : HasDerivAt (fun a ↦ M ^ 2 * a / (2 * (Ep * h ^ 3 / 12)) - M * M * a / (Ep * h ^ 3 / 12)) _ a :=
    (((hasDerivAt_id' _).const_mul (M ^ 2)).div_const (2 * (Ep * h ^ 3 / 12))).fun_sub (((hasDerivAt_id' _).const_mul (M * M)).div_const (Ep * h ^ 3 / 12))
  rw [hder.deriv]
  ring

end EdgeDeflectionAndEnergyReleaseRate
